import Mathlib

/-!
# Noise variance and colour error in linear colour correction

A pixel delivers the signals y = c + n, with noise-free part c and noise n that averages to zero at given c and target colours x. The estimate of x is K y, with K = E[x cᵀ] (E[c cᵀ] + t N)⁻¹ and N = E[n nᵀ]. Both E[c cᵀ] and N are positive definite, and t is the weight given to N.

The noise variance is E|K n|². The colour error is E|x − K c|², computed with the noise-free signals; its excess is the amount above its minimum over all matrices K.

Both split into sums over axes w with E[c cᵀ] w = l N w and wᵀ N w = 1, where l is the signal-to-noise power ratio of wᵀ y. With b = E[x cᵀ] w / l, one axis adds |b|² l²/(l + t)² to the noise variance and |b|² l t²/(l + t)² to the excess colour error. The theorems omit the constant factor |b|².
-/

open Real

namespace NoiseVarianceAndColourErrorIn

/-- For positive l and t, the noise variance from one axis, divided by |b|², has the derivative −2 l²/(l + t)³ with respect to the noise weight t. -/
theorem deriv_noise_variance_wrt_noise_weight (l t : ℝ) (hl : 0 < l) (ht : 0 < t) :
    deriv (fun t ↦ l ^ 2 / (l + t) ^ 2) t = (-2) * l ^ 2 / (l + t) ^ 3 := by
  have hder : HasDerivAt (fun t ↦ l ^ 2 / (l + t) ^ 2) _ t :=
    (hasDerivAt_const _ (l ^ 2)).fun_div (((hasDerivAt_id' _).const_add l).fun_pow 2) (by positivity)
  rw [hder.deriv]
  field_simp
  ring

/-- For positive l and t, the excess colour error from one axis, divided by |b|², has the derivative 2 l² t/(l + t)³ with respect to the noise weight t. -/
theorem deriv_excess_colour_error_wrt_noise_weight (l t : ℝ) (hl : 0 < l) (ht : 0 < t) :
    deriv (fun t ↦ l * t ^ 2 / (l + t) ^ 2) t = 2 * l ^ 2 * t / (l + t) ^ 3 := by
  have hder : HasDerivAt (fun t ↦ l * t ^ 2 / (l + t) ^ 2) _ t :=
    (((hasDerivAt_id' _).fun_pow 2).const_mul l).fun_div (((hasDerivAt_id' _).const_add l).fun_pow 2) (by positivity)
  rw [hder.deriv]
  field_simp
  ring

end NoiseVarianceAndColourErrorIn
